import Mathlib

/-!
# Algebraic steps toward the Pippard kernel in Fourier space

An isotropic, homogeneous superconductor at zero temperature responds linearly to a static transverse vector potential A ∝ exp(iqz), with current density j given by μ₀j = −K(q)A. The response is postulated to have range ξ, where 1/ξ = 1/ξ₀ + 1/l, with coherence length ξ₀ and mean free path l. Put x = qξ > 0 and p = 1/x. The reduced kernel F(x), written Fx, is defined by K = (ξ/ξ₀)F(x)/λ_L², with λ_L the London depth.

A real-space law of Chambers form gives F = 3I(p)/x, where I(p) = ∫₀^∞ (sin t − t cos t) exp(−pt)/t³ dt. A transport equation on the Fermi sphere gives F = (3/2) ∫₀¹ (1 − w²)/(1 + x²w²) dw, where w is the cosine of the angle between the electron velocity and the z axis. The theorems prove algebraic steps in evaluating these integrals; the integrations are taken as given.
-/

open Real

namespace AlgebraicStepsTowardThePippardKernel

/-- For p > 0, the difference of 1/(1 + p²) and (p² − 1)/(1 + p²)², the Laplace transforms of sin t and t cos t that make up −d³I/dp³, equals 2/(1 + p²)². -/
theorem laplace_transform_difference_simplifies (p : ℝ) (hp : 0 < p) :
    1 / (1 + p ^ 2) - (p ^ 2 - 1) / (1 + p ^ 2) ^ 2 = 2 / (1 + p ^ 2) ^ 2 := by
  field_simp
  ring

/-- For x > 0, inserting the closed form I(p) = ½[(1 + p²) arctan(1/p) − p] at p = 1/x into 3I/x gives the reduced Pippard kernel Fx = (3/(2x³))[(1 + x²) arctan x − x]. -/
theorem reduced_kernel_from_radial_integral_closed_form (x Fx : ℝ) (hx : 0 < x) (eFx : Fx = 3 / (2 * x ^ 3) * ((1 + x ^ 2) * arctan x - x)) :
    3 * (((1 + (1 / x) ^ 2) * arctan (1 / (1 / x)) - 1 / x) / 2) / x = Fx := by
  subst eFx
  field_simp
  ring

/-- For x > 0, the Fermi-sphere integrand (1 − w²)/(1 + x²w²) splits into the term −1/x², which is independent of w, plus (1 + 1/x²)/(1 + x²w²). -/
theorem fermi_sphere_integrand_polynomial_division (x w : ℝ) (hx : 0 < x) (hne : 1 + x ^ 2 * w ^ 2 ≠ 0) :
    (1 - w ^ 2) / (1 + x ^ 2 * w ^ 2) = (-1) / x ^ 2 + (1 + 1 / x ^ 2) / (1 + x ^ 2 * w ^ 2) := by
  field_simp
  ring

end AlgebraicStepsTowardThePippardKernel
